import Mathlib

/-!
# Van 't Hoff slope of Kc and chemical potentials in a hard-sphere H/H₂ mixture

With ideal-gas standard states p° and c°, Kc = Kp[p°/(c°kT)]^Δν and ln Kp = −ΔG°/(RT). In the first theorem, t is the temperature T, rr is R, and nu is Δν, the sum of stoichiometric coefficients (products positive). The reaction heat capacity cp is taken constant: ΔH° = h0 + cp·t and ΔS° = s0 + cp·ln t, with constants h0 and s0.

The other theorems model H (1) and H₂ (2) as classical hard spheres, with the Helmholtz energy density's virial expansion truncated after pair terms. There t is kT; x1, x2 are number densities in units where c° = 1; m1, m2 are ideal-gas chemical potentials per particle at c°; and u11, u12, u22 are the second virial coefficients B₁₁, B₁₂, B₂₂. All variables are assumed positive.
-/

open Real

namespace VanTHoffSlopeOfKc

/-- For constant reaction heat capacity, the temperature derivative of −ΔG°/(RT) + Δν ln(1/T), which is ln Kc up to an additive constant, equals (ΔH° − ΔνRT)/(RT²), that is, ΔU°/(RT²). -/
theorem vant_hoff_slope_of_kc_gives_internal_energy (t h0 s0 cp rr nu : ℝ) (ht : 0 < t) (hh0 : 0 < h0) (hs0 : 0 < s0) (hcp : 0 < cp)
    (hrr : 0 < rr) (hnu : 0 < nu) :
    deriv (fun t ↦ (-(h0 + cp * t - t * (s0 + cp * log t))) / (rr * t) + nu * log (1 / t)) t = (h0 + cp * t - nu * rr * t) / (rr * t ^ 2) := by
  have hder : HasDerivAt (fun t ↦ (-(h0 + cp * t - t * (s0 + cp * log t))) / (rr * t) + nu * log (1 / t)) _ t :=
    (((((hasDerivAt_id' _).const_mul cp).const_add h0).fun_sub ((hasDerivAt_id' _).fun_mul ((((hasDerivAt_id' _).log (by positivity)).const_mul cp).const_add s0))).fun_neg.fun_div ((hasDerivAt_id' _).const_mul rr) (by positivity)).fun_add ((((hasDerivAt_const _ 1).fun_div (hasDerivAt_id' _) (by positivity)).log (by positivity)).const_mul nu)
  rw [hder.deriv]
  field_simp
  ring

/-- The derivative of the truncated Helmholtz energy density with respect to the H density x1, at fixed temperature and H₂ density, is the chemical potential μ₁ = μ₁° + kT ln x1 + 2kT(B₁₁·x1 + B₁₂·x2). -/
theorem chemical_potential_of_atoms_with_pair_terms (t x1 x2 u11 u12 u22 m1 m2 : ℝ) (ht : 0 < t) (hx1 : 0 < x1) (hx2 : 0 < x2)
    (hu11 : 0 < u11) (hu12 : 0 < u12) (hu22 : 0 < u22) (hm1 : 0 < m1) (hm2 : 0 < m2) :
    deriv (fun x1 ↦ x1 * (m1 + t * (log x1 - 1)) + x2 * (m2 + t * (log x2 - 1)) + t * (u11 * x1 ^ 2 + 2 * u12 * x1 * x2 + u22 * x2 ^ 2)) x1 = m1 + t * log x1 + 2 * t * (u11 * x1 + u12 * x2) := by
  have hder : HasDerivAt (fun x1 ↦ x1 * (m1 + t * (log x1 - 1)) + x2 * (m2 + t * (log x2 - 1)) + t * (u11 * x1 ^ 2 + 2 * u12 * x1 * x2 + u22 * x2 ^ 2)) _ x1 :=
    (((hasDerivAt_id' _).fun_mul (((((hasDerivAt_id' _).log (by positivity)).sub_const 1).const_mul t).const_add m1)).add_const (x2 * (m2 + t * (log x2 - 1)))).fun_add ((((((hasDerivAt_id' _).fun_pow 2).const_mul u11).fun_add (((hasDerivAt_id' _).const_mul (2 * u12)).mul_const x2)).add_const (u22 * x2 ^ 2)).const_mul t)
  rw [hder.deriv]
  field_simp
  ring

/-- The derivative of the truncated Helmholtz energy density with respect to the H₂ density x2, at fixed temperature and H density, is the chemical potential μ₂ = μ₂° + kT ln x2 + 2kT(B₁₂·x1 + B₂₂·x2). -/
theorem chemical_potential_of_molecules_with_pair_terms (t x1 x2 u11 u12 u22 m1 m2 : ℝ) (ht : 0 < t) (hx1 : 0 < x1) (hx2 : 0 < x2)
    (hu11 : 0 < u11) (hu12 : 0 < u12) (hu22 : 0 < u22) (hm1 : 0 < m1) (hm2 : 0 < m2) :
    deriv (fun x2 ↦ x1 * (m1 + t * (log x1 - 1)) + x2 * (m2 + t * (log x2 - 1)) + t * (u11 * x1 ^ 2 + 2 * u12 * x1 * x2 + u22 * x2 ^ 2)) x2 = m2 + t * log x2 + 2 * t * (u12 * x1 + u22 * x2) := by
  have hder : HasDerivAt (fun x2 ↦ x1 * (m1 + t * (log x1 - 1)) + x2 * (m2 + t * (log x2 - 1)) + t * (u11 * x1 ^ 2 + 2 * u12 * x1 * x2 + u22 * x2 ^ 2)) _ x2 :=
    (((hasDerivAt_id' _).fun_mul (((((hasDerivAt_id' _).log (by positivity)).sub_const 1).const_mul t).const_add m2)).const_add (x1 * (m1 + t * (log x1 - 1)))).fun_add (((((hasDerivAt_id' _).const_mul (2 * u12 * x1)).const_add (u11 * x1 ^ 2)).fun_add (((hasDerivAt_id' _).fun_pow 2).const_mul u22)).const_mul t)
  rw [hder.deriv]
  field_simp
  ring

end VanTHoffSlopeOfKc
